import Mathlib

/-!
# The Jackson kernel: first damping factor and slope of the limiting damping function

In the kernel polynomial method, a density of states is reconstructed from its first N Chebyshev moments, each multiplied by a damping factor gₙ. The normalised, non-negative kernel of minimal width is the Jackson kernel, with the factors

gₙ = [(N − n + 1) cos nφ + sin nφ · cos φ / sin φ]/(N + 1), where φ = π/(N + 1).

As N grows at fixed q = nφ, these factors tend to

G(q) = (1 − q/π) cos q + (sin q)/π for 0 ≤ q ≤ π.

Both formulas are taken as given here. In the theorems, NN is the number of moments N, treated as a positive real number, phiS is the angle φ, and q is the scaled moment index nφ, treated as a real variable.
-/

open Real

namespace TheJacksonKernelFirstDampingFactor

/-- For N > 0 and φ = π/(N + 1) with sin φ ≠ 0, the formula for the Jackson damping factors gives g₁ = cos φ at n = 1. -/
theorem first_jackson_factor_eq_cos_phi (NN phiS : ℝ) (hNN : 0 < NN) (hne : sin (π / (NN + 1)) ≠ 0) (ephiS : phiS = π / (NN + 1)) :
    ((NN - 1 + 1) * cos (1 * (π / (NN + 1))) + sin (1 * (π / (NN + 1))) * cos (π / (NN + 1)) / sin (π / (NN + 1))) / (NN + 1) = cos phiS := by
  subst ephiS
  field_simp
  ring

/-- The expression (1 − q/π) cos q + (sin q)/π for the limiting damping function G has the derivative −(1 − q/π) sin q with respect to q. -/
theorem deriv_limiting_damping_function (q : ℝ) :
    deriv (fun q ↦ (1 - q / π) * cos q + sin q / π) q = (-(1 - q / π)) * sin q := by
  have hder : HasDerivAt (fun q ↦ (1 - q / π) * cos q + sin q / π) _ q :=
    ((((hasDerivAt_id' _).div_const π).const_sub 1).fun_mul (hasDerivAt_id' _).cos).fun_add ((hasDerivAt_id' _).sin.div_const π)
  rw [hder.deriv]
  ring

end TheJacksonKernelFirstDampingFactor
